import Mathlib

/-!
# Cation–π and anion–π energies and forces on the axis of a ring

A point ion lies on the axis of a neutral, planar, polarizable ring with at least threefold symmetry, at distance r from its centre, beyond all ring charges. The interaction energy through order r⁻⁴ is taken as given: kk·(±qq·th/r³ − al·qq²/(2r⁴)). Here kk = 1/(4πε₀), qq is the magnitude of the ion's charge, and th is the magnitude of the ring's axial quadrupole moment Θ. The plus sign gives Ud, for the disfavoured ion (charge and Θ of equal sign). The minus sign gives Uf, for the favoured ion. In this energy al is the polarizability volume kk·α_zz; in the two induced-dipole theorems al is the axial polarizability α_zz itself. Ez is the axial electric field, and r0 is the length al·qq/(2·th). For a ring charge, x is its height above the plane and y its distance from the axis.
-/

open Real

namespace CationAndAnionEnergiesAndForces

/-- The weight (3x² − (x² + y²))/2 with which a charge enters the axial quadrupole moment equals x² − y²/2. -/
theorem quadrupole_weight_in_cylindrical_coordinates (x y : ℝ) (hx : 0 < x) (hy : 0 < y) :
    (3 * x ^ 2 - (x ^ 2 + y ^ 2)) / 2 = x ^ 2 - y ^ 2 / 2 := by
  ring

/-- For the induced dipole al·Ez, with al the axial polarizability, the energy stored in the distortion plus the energy of the dipole in the field is −al·Ez²/2. -/
theorem induced_dipole_energy_in_field (al Ez : ℝ) (hal : 0 < al) :
    (al * Ez) ^ 2 / (2 * al) - al * Ez * Ez = (-al) * Ez ^ 2 / 2 := by
  field_simp
  ring

/-- In the Coulomb field Ez = −kk·qq/r² of the ion, the induced-dipole energy −al·Ez²/2 equals −kk²·qq²·al/(2r⁴), with al the axial polarizability. -/
theorem induced_dipole_energy_in_ion_field (r qq al kk : ℝ) (hr : 0 < r) (hqq : 0 < qq) (hal : 0 < al) (hkk : 0 < kk) :
    (-al) * ((-kk) * qq / r ^ 2) ^ 2 / 2 = (-kk ^ 2) * qq ^ 2 * al / (2 * r ^ 4) := by
  ring

/-- Half the difference between the energies of the disfavoured and favoured ions at the same distance is kk·qq·th/r³, which does not contain the polarizability. -/
theorem half_energy_difference_eq_quadrupole_term (r qq th al kk Ud Uf : ℝ) (hr : 0 < r) (hqq : 0 < qq) (hth : 0 < th) (hal : 0 < al)
    (hkk : 0 < kk) (eUd : Ud = kk * (qq * th / r ^ 3 - al * qq ^ 2 / (2 * r ^ 4)))
    (eUf : Uf = kk * ((-qq) * th / r ^ 3 - al * qq ^ 2 / (2 * r ^ 4))) :
    (Ud - Uf) / 2 = kk * qq * th / r ^ 3 := by
  subst eUf eUd
  ring

/-- The mean of the energies of the two ions at the same distance is the induction term −kk·al·qq²/(2r⁴), which does not contain the quadrupole moment. -/
theorem mean_energy_eq_induction_term (r qq th al kk Ud Uf : ℝ) (hr : 0 < r) (hqq : 0 < qq) (hth : 0 < th) (hal : 0 < al)
    (hkk : 0 < kk) (eUd : Ud = kk * (qq * th / r ^ 3 - al * qq ^ 2 / (2 * r ^ 4)))
    (eUf : Uf = kk * ((-qq) * th / r ^ 3 - al * qq ^ 2 / (2 * r ^ 4))) :
    (Ud + Uf) / 2 = (-kk) * al * qq ^ 2 / (2 * r ^ 4) := by
  subst eUf eUd
  ring

/-- The energy of the favoured ion can be written as −kk·qq·th·(r + r0)/r⁴. -/
theorem favoured_ion_energy_factorised (r qq th al kk Uf r0 : ℝ) (hr : 0 < r) (hqq : 0 < qq) (hth : 0 < th) (hal : 0 < al)
    (hkk : 0 < kk) (eUf : Uf = kk * ((-qq) * th / r ^ 3 - al * qq ^ 2 / (2 * r ^ 4)))
    (er0 : r0 = al * qq / (2 * th)) :
    Uf = (-kk) * qq * th * (r + r0) / r ^ 4 := by
  subst er0 eUf
  field_simp
  ring

/-- The energy of the disfavoured ion can be written as kk·qq·th·(r − r0)/r⁴. -/
theorem disfavoured_ion_energy_factorised (r qq th al kk Ud r0 : ℝ) (hr : 0 < r) (hqq : 0 < qq) (hth : 0 < th) (hal : 0 < al)
    (hkk : 0 < kk) (eUd : Ud = kk * (qq * th / r ^ 3 - al * qq ^ 2 / (2 * r ^ 4)))
    (er0 : r0 = al * qq / (2 * th)) :
    Ud = kk * qq * th * (r - r0) / r ^ 4 := by
  subst er0 eUd
  field_simp

/-- At fixed distance, the energy of the disfavoured ion is a quadratic in the magnitude of its charge: the product of −kk·al/(2r⁴), qq and qq − 2r·th/al. -/
theorem disfavoured_ion_energy_quadratic_in_charge (r qq th al kk Ud : ℝ) (hr : 0 < r) (hqq : 0 < qq) (hth : 0 < th) (hal : 0 < al)
    (hkk : 0 < kk) (eUd : Ud = kk * (qq * th / r ^ 3 - al * qq ^ 2 / (2 * r ^ 4))) :
    Ud = (-kk) * al * qq * (qq - 2 * r * th / al) / (2 * r ^ 4) := by
  subst eUd
  field_simp
  ring

/-- The axial force on the disfavoured ion, minus the derivative of its energy with respect to r, is kk·(3·qq·th/r⁴ − 2·al·qq²/r⁵). -/
theorem axial_force_on_disfavoured_ion (r qq th al kk : ℝ) (hr : 0 < r) (hqq : 0 < qq) (hth : 0 < th) (hal : 0 < al)
    (hkk : 0 < kk) :
    -deriv (fun r ↦ kk * (qq * th / r ^ 3 - al * qq ^ 2 / (2 * r ^ 4))) r = kk * (3 * qq * th / r ^ 4 - 2 * al * qq ^ 2 / r ^ 5) := by
  have hder : HasDerivAt (fun r ↦ kk * (qq * th / r ^ 3 - al * qq ^ 2 / (2 * r ^ 4))) _ r :=
    (((hasDerivAt_const _ (qq * th)).fun_div ((hasDerivAt_id' _).fun_pow 3) (by positivity)).fun_sub ((hasDerivAt_const _ (al * qq ^ 2)).fun_div (((hasDerivAt_id' _).fun_pow 4).const_mul 2) (by positivity))).const_mul kk
  rw [hder.deriv]
  field_simp
  ring

/-- The axial force on the favoured ion, minus the derivative of its energy with respect to r, is −kk·qq·th·(3r + 4·r0)/r⁵. -/
theorem favoured_ion_force_factorised (r qq th al kk r0 : ℝ) (hr : 0 < r) (hqq : 0 < qq) (hth : 0 < th) (hal : 0 < al)
    (hkk : 0 < kk) (er0 : r0 = al * qq / (2 * th)) :
    -deriv (fun r ↦ kk * ((-qq) * th / r ^ 3 - al * qq ^ 2 / (2 * r ^ 4))) r = (-kk) * qq * th * (3 * r + 4 * r0) / r ^ 5 := by
  subst er0
  have hder : HasDerivAt (fun r ↦ kk * ((-qq) * th / r ^ 3 - al * qq ^ 2 / (2 * r ^ 4))) _ r :=
    (((hasDerivAt_const _ ((-qq) * th)).fun_div ((hasDerivAt_id' _).fun_pow 3) (by positivity)).fun_sub ((hasDerivAt_const _ (al * qq ^ 2)).fun_div (((hasDerivAt_id' _).fun_pow 4).const_mul 2) (by positivity))).const_mul kk
  rw [hder.deriv]
  field_simp
  ring

/-- The axial force on the disfavoured ion can be written as kk·qq·th·(3r − 4·r0)/r⁵. -/
theorem disfavoured_ion_force_factorised (r qq th al kk r0 : ℝ) (hr : 0 < r) (hqq : 0 < qq) (hth : 0 < th) (hal : 0 < al)
    (hkk : 0 < kk) (er0 : r0 = al * qq / (2 * th)) :
    -deriv (fun r ↦ kk * (qq * th / r ^ 3 - al * qq ^ 2 / (2 * r ^ 4))) r = kk * qq * th * (3 * r - 4 * r0) / r ^ 5 := by
  subst er0
  have hder : HasDerivAt (fun r ↦ kk * (qq * th / r ^ 3 - al * qq ^ 2 / (2 * r ^ 4))) _ r :=
    (((hasDerivAt_const _ (qq * th)).fun_div ((hasDerivAt_id' _).fun_pow 3) (by positivity)).fun_sub ((hasDerivAt_const _ (al * qq ^ 2)).fun_div (((hasDerivAt_id' _).fun_pow 4).const_mul 2) (by positivity))).const_mul kk
  rw [hder.deriv]
  field_simp
  ring

/-- At the distance 4·r0/3, the energy of the disfavoured ion equals kk·qq·th/(4·(4·r0/3)³), one quarter of its quadrupole term there. -/
theorem disfavoured_ion_energy_at_four_thirds_r0 (qq th al kk r0 : ℝ) (hqq : 0 < qq) (hth : 0 < th) (hal : 0 < al) (hkk : 0 < kk)
    (er0 : r0 = al * qq / (2 * th)) :
    kk * (qq * th / (4 * r0 / 3) ^ 3 - al * qq ^ 2 / (2 * (4 * r0 / 3) ^ 4)) = kk * qq * th / (4 * (4 * r0 / 3) ^ 3) := by
  subst er0
  field_simp
  ring

end CationAndAnionEnergiesAndForces
